import Mathlib

/-!
# Gas-layer compression of etch selectivity and the sensitivity of the reaction probability

Dilute fluorine atoms diffuse in steady state, without loss, from a region of fixed density n₀ through equal stagnant gas layers to two separately etched blankets, SiGe (1) and silicon (2). Blanket i consumes the flux Jᵢ = sᵢ × (F density at its surface). The symbols z1 = 1/s₁ and z2 = 1/s₂ are the surface resistances.

In the first theorem, k is the gas resistance d/D (layer thickness over diffusion coefficient). The resistances add in series, so J₁/J₂ = (k + z2)/(k + z1), while the surface reactivity ratio is s₁/s₂ = z2/z1.

In the second theorem, k is instead the mean thermal speed of F atoms. With incoming flux k × (surface density)/4 + J₁/2, the probability that an atom striking blanket 1 is consumed is γ₁ = 4/(k·z1 + 2). All of k, z1, z2 are positive; log is the natural logarithm.
-/

open Real

namespace GasLayerCompressionOfEtchSelectivity

/-- The excess over one of the flux ratio (k + z2)/(k + z1) equals the excess over one of the surface reactivity ratio z2/z1 divided by 1 + k/z1, where k is the gas resistance. -/
theorem flux_ratio_excess_compressed_by_gas_layer (k z1 z2 : ℝ) (hk : 0 < k) (hz1 : 0 < z1) (hz2 : 0 < z2) :
    (k + z2) / (k + z1) - 1 = (z2 / z1 - 1) / (1 + k / z1) := by
  field_simp
  ring

/-- For the reaction probability γ₁ = 4/(k·z1 + 2) at fixed mean speed k, the surface resistance z1 times the derivative of ln γ₁ with respect to z1 equals −k·z1/(k·z1 + 2). -/
theorem reaction_probability_log_sensitivity_to_surface_resistance (k z1 : ℝ) (hk : 0 < k) (hz1 : 0 < z1) :
    z1 * deriv (fun z1 ↦ log (4 / (k * z1 + 2))) z1 = (-k) * z1 / (k * z1 + 2) := by
  have hder : HasDerivAt (fun z1 ↦ log (4 / (k * z1 + 2))) _ z1 :=
    ((hasDerivAt_const _ 4).fun_div (((hasDerivAt_id' _).const_mul k).add_const 2) (by positivity)).log (by positivity)
  rw [hder.deriv]
  field_simp
  ring

end GasLayerCompressionOfEtchSelectivity
